import Mathlib

/-!
# Intensity fractions and spread of the facets in an EUV illuminator

In an EUV illuminator, the images of the field facets lie on top of one another in the exposure slit, and their intensities add without interference. The relative intensity errors of the facets have zero mean, are uncorrelated and share one rms value. The mean square relative error of the summed intensity is then the mean square error of one facet times the sum of the squared intensity fractions.

For three facets, w1 and w2 are the fractions of the nominal slit intensity supplied by the first two, and 1 − w1 − w2 is that of the third. In a larger list of facets, m is the number of facets that supply equal nominal intensities to the slit, and d is the number that send no light there. The whole list has m + d facets.
-/

open Real

namespace IntensityFractionsAndSpreadOfThe

/-- For three facets, the sum of the squared intensity fractions equals (1 + v²)/3. Here v² is the mean square relative deviation of the facet intensities from their mean. -/
theorem sum_sq_fractions_eq_one_add_mean_sq_deviation_div_three (w1 w2 : ℝ) (hw1 : 0 < w1) (hw2 : 0 < w2) :
    w1 ^ 2 + w2 ^ 2 + (1 - w1 - w2) ^ 2 = (1 + ((3 * w1 - 1) ^ 2 + (3 * w2 - 1) ^ 2 + (3 * (1 - w1 - w2) - 1) ^ 2) / 3) / 3 := by
  ring

/-- For m equally bright facets and d facets without light, the mean square relative deviation of the intensities from their mean over all m + d facets is d/m. -/
theorem mean_sq_deviation_with_dark_facets (m d : ℝ) (hm : 0 < m) (hd : 0 < d) :
    (m * ((m + d) / m - 1) ^ 2 + d) / (m + d) = d / m := by
  field_simp
  ring

/-- With d/m as the mean square relative deviation, the expression (1 + d/m)/(m + d) for the sum of the squared fractions over the whole list equals 1/m, the value for the m contributing facets alone. -/
theorem sum_sq_fractions_with_dark_facets (m d : ℝ) (hm : 0 < m) (hd : 0 < d) :
    (1 + d / m) / (m + d) = 1 / m := by
  field_simp

end IntensityFractionsAndSpreadOfThe
